import Mathlib

/-!
# Hoffmann evaluation of Hall data for acceptors in silicon

In p-type silicon, the hole density from Hall data is differentiated with respect to the Fermi level as temperature varies. Holes are non-degenerate in a parabolic band of constant mass, compensating donors are fully ionised, and free electrons are neglected. Energies are counted upward from the valence band edge.

In the first theorem, z is the Fermi level and Ea the acceptor level, both in a fixed energy unit. q is the acceptor degeneracy factor, tau the thermal energy kT, and xx = (Ea − z)/tau. The temperature path is tau = a(1 + z), so a is the derivative of kT with respect to z.

In the second, for a single acceptor level, w1 is the acceptor density times f(1 − f), with f the ionised fraction. p1 is the hole density, a1 the acceptor level divided by kT, plus 3/2, and l1 the Fermi level minus the acceptor level, divided by kT.
-/

open Real

namespace HoffmannEvaluationOfHallDataFor

/-- When kT is the linear function a(1 + z) of the Fermi level z, kT times the derivative of the ionised acceptor fraction 1/(1 + q exp(xx)) with respect to z equals q exp(xx)/(1 + q exp(xx))² times the bracket 1 + (Ea − z) d ln(kT)/dz. -/
theorem ionised_fraction_deriv_on_linear_temperature_path (z a q Ea tau xx : ℝ) (hz : 0 < z) (ha : 0 < a) (hq : 0 < q) (hEa : 0 < Ea)
    (etau : tau = a * (1 + z)) (exx : xx = (Ea - z) / tau) :
    tau * deriv (fun z ↦ 1 / (1 + q * exp ((Ea - z) / (a * (1 + z))))) z = q * exp xx / (1 + q * exp xx) ^ 2 * (1 + (Ea - z) * deriv (fun z ↦ log (a * (1 + z))) z) := by
  subst exx etau
  have hder1 : HasDerivAt (fun z ↦ 1 / (1 + q * exp ((Ea - z) / (a * (1 + z))))) _ z :=
    (hasDerivAt_const _ 1).fun_div (((((hasDerivAt_id' _).const_sub Ea).fun_div (((hasDerivAt_id' _).const_add 1).const_mul a) (by positivity)).exp.const_mul q).const_add 1) (by positivity)
  have hder2 : HasDerivAt (fun z ↦ log (a * (1 + z))) _ z :=
    (((hasDerivAt_id' _).const_add 1).const_mul a).log (by positivity)
  rw [hder1.deriv, hder2.deriv]
  field_simp
  ring

/-- For a Fermi level above the acceptor level, the one-level Hoffmann function w1(1 − l1 s), with s = (w1 + p1)/(p1(a1 + l1) + w1 l1) inserted for kT times the derivative of ln T with respect to the Fermi level, equals w1 a1/(a1 + (1 + w1/p1) l1). -/
theorem one_level_hoffmann_function_closed_form (w1 p1 a1 l1 : ℝ) (hw1 : 0 < w1) (hp1 : 0 < p1) (ha1 : 0 < a1) (hl1 : 0 < l1) :
    w1 - w1 * l1 * (w1 + p1) / (p1 * (a1 + l1) + w1 * l1) = w1 * a1 / (a1 + (1 + w1 / p1) * l1) := by
  field_simp
  ring

end HoffmannEvaluationOfHallDataFor
